import Mathlib

/-!
# Reflection amplitudes and reflectance envelopes of an absorber film on an EUV multilayer

An s-polarised plane wave of vacuum wavenumber ks falls at angle θ on a flat, homogeneous absorber film (index n, thickness hs) on a multilayer. All variables are real, although the physical amplitudes are complex. cs is cos θ; qs is q = √(n² − sin²θ), except in the envelope theorems, where qs is |q| and als is arg q. The reflection amplitudes are rtS (top surface), r0s (bare multilayer), rbS (multilayer seen from inside the film) and rmS (rbS times the transmissions in and out). For the field u at depth z, Ys is (du/dz)/(i·ks·u) at the surface, and rY the corresponding reflection amplitude. With multiple bounces dropped, the reflectance RS comes from two waves with moduli rhos (top reflection) and aS (damped multilayer reflection) and relative phase PhS; ams and phs are aS and PhS at zero thickness.
-/

open Real

namespace ReflectionAmplitudesAndReflectanceEnvelopesOf

/-- For positive cs and qs, the incident and reflected amplitudes at the top surface add up to the transmitted amplitude: 1 + rtS = 2cs/(cs + qs). -/
theorem field_continuous_at_top_surface (cs qs rtS : ℝ) (hcs : 0 < cs) (hqs : 0 < qs) (ertS : rtS = (cs - qs) / (cs + qs)) :
    1 + rtS = 2 * cs / (cs + qs) := by
  subst ertS
  field_simp
  ring

/-- For positive cs and qs, the amplitudes at the top surface satisfy the continuity condition for du/dz: cs(1 − rtS) equals qs times the transmitted amplitude 2cs/(cs + qs). -/
theorem field_derivative_continuous_at_top_surface (cs qs rtS : ℝ) (hcs : 0 < cs) (hqs : 0 < qs) (ertS : rtS = (cs - qs) / (cs + qs)) :
    cs * (1 - rtS) = qs * 2 * cs / (cs + qs) := by
  subst ertS
  field_simp
  ring

/-- For positive cs and qs, the transmission amplitudes into and out of the film, 2cs/(cs + qs) and 2qs/(cs + qs), have the product 1 − rtS². -/
theorem transmission_product_eq_one_sub_reflection_sq (cs qs rtS : ℝ) (hcs : 0 < cs) (hqs : 0 < qs) (ertS : rtS = (cs - qs) / (cs + qs)) :
    2 * cs / (cs + qs) * (2 * qs / (cs + qs)) = 1 - rtS ^ 2 := by
  subst ertS
  field_simp
  ring

/-- For positive cs, qs and r0s and nonzero denominators, the amplitude rbS = (r0s − rtS)/(1 − rtS·r0s) gives the same ratio (du/dz)/(i·ks·u) at the top of the multilayer as the bare multilayer has: qs(1 − rbS)/(1 + rbS) = cs(1 − r0s)/(1 + r0s). -/
theorem bottom_reflection_satisfies_multilayer_boundary_condition (cs qs r0s rtS rbS : ℝ) (hcs : 0 < cs) (hqs : 0 < qs) (hr0s : 0 < r0s)
    (hne : 1 - rtS * r0s ≠ 0) (hne1 : 1 + rbS ≠ 0) (ertS : rtS = (cs - qs) / (cs + qs))
    (erbS : rbS = (r0s - rtS) / (1 - rtS * r0s)) :
    qs * (1 - rbS) / (1 + rbS) = cs * (1 - r0s) / (1 + r0s) := by
  subst erbS ertS
  grind

/-- For positive cs, qs and r0s and nonzero denominators, the reflection amplitude at the bottom of the film, rbS = (r0s − rtS)/(1 − rtS·r0s), equals [(qs − cs) + (qs + cs)r0s]/[(qs + cs) + (qs − cs)r0s]. -/
theorem bottom_reflection_in_terms_of_normal_wavenumbers (cs qs r0s rtS rbS : ℝ) (hcs : 0 < cs) (hqs : 0 < qs) (hr0s : 0 < r0s)
    (hne : 1 - rtS * r0s ≠ 0) (hne1 : qs + cs + (qs - cs) * r0s ≠ 0)
    (ertS : rtS = (cs - qs) / (cs + qs)) (erbS : rbS = (r0s - rtS) / (1 - rtS * r0s)) :
    rbS = (qs - cs + (qs + cs) * r0s) / (qs + cs + (qs - cs) * r0s) := by
  subst erbS ertS
  field_simp
  ring

/-- The upper envelope (rhos + aS)² minus the two-wave reflectance RS equals 2·rhos·aS·(1 − cos PhS). -/
theorem upper_envelope_minus_reflectance (qs ks hs rhos ams als phs PhS aS RS : ℝ) (hqs : 0 < qs) (hks : 0 < ks) (hhs : 0 < hs)
    (hrhos : 0 < rhos) (hams : 0 < ams) (hals : 0 < als) (hphs : 0 < phs)
    (ePhS : PhS = 2 * ks * qs * cos als * hs + phs)
    (eaS : aS = ams * exp ((-2) * ks * qs * sin als * hs))
    (eRS : RS = rhos ^ 2 + aS ^ 2 + 2 * rhos * aS * cos PhS) :
    (rhos + aS) ^ 2 - RS = 2 * rhos * aS * (1 - cos PhS) := by
  subst eRS eaS ePhS
  ring

/-- The two-wave reflectance RS minus the lower envelope (rhos − aS)² equals 2·rhos·aS·(1 + cos PhS). -/
theorem reflectance_minus_lower_envelope (qs ks hs rhos ams als phs PhS aS RS : ℝ) (hqs : 0 < qs) (hks : 0 < ks) (hhs : 0 < hs)
    (hrhos : 0 < rhos) (hams : 0 < ams) (hals : 0 < als) (hphs : 0 < phs)
    (ePhS : PhS = 2 * ks * qs * cos als * hs + phs)
    (eaS : aS = ams * exp ((-2) * ks * qs * sin als * hs))
    (eRS : RS = rhos ^ 2 + aS ^ 2 + 2 * rhos * aS * cos PhS) :
    RS - (rhos - aS) ^ 2 = 2 * rhos * aS * (1 + cos PhS) := by
  subst eRS eaS ePhS
  ring

/-- For positive cs and Ys, the derivative of the reflection amplitude rY = (cs − Ys)/(cs + Ys) with respect to Ys is −(1 + rY)²/(2cs). -/
theorem deriv_reflection_wrt_surface_field_ratio (cs Ys rY : ℝ) (hcs : 0 < cs) (hYs : 0 < Ys) (erY : rY = (cs - Ys) / (cs + Ys)) :
    deriv (fun Ys ↦ (cs - Ys) / (cs + Ys)) Ys = (-(1 + rY) ^ 2) / (2 * cs) := by
  subst erY
  have hder : HasDerivAt (fun Ys ↦ (cs - Ys) / (cs + Ys)) _ Ys :=
    ((hasDerivAt_id' _).const_sub cs).fun_div ((hasDerivAt_id' _).const_add cs) (by positivity)
  rw [hder.deriv]
  field_simp
  ring

/-- For positive cs, qs and r0s and a nonzero denominator in rbS, the amplitude rmS = (1 − rtS²)rbS equals r0s − rtS, the deviation of the bare multilayer's amplitude from that of the top surface, times the factor 1 + rtS·rbS. -/
theorem multilayer_amplitude_in_terms_of_initial_deviation (cs qs r0s rtS rbS rmS : ℝ) (hcs : 0 < cs) (hqs : 0 < qs) (hr0s : 0 < r0s)
    (hne : 1 - rtS * r0s ≠ 0) (ertS : rtS = (cs - qs) / (cs + qs))
    (erbS : rbS = (r0s - rtS) / (1 - rtS * r0s)) (ermS : rmS = (1 - rtS ^ 2) * rbS) :
    rmS = (r0s - rtS) * (1 + rtS * rbS) := by
  subst ermS erbS ertS
  grind

end ReflectionAmplitudesAndReflectanceEnvelopesOf
